import Mathlib

/-!
# Mole balances for partly cracked arsine in hydride epitaxy of GaAs

In hydride vapour phase epitaxy of GaAs, the gas contains GaCl, HCl, AsH₃, As₄, H₂ and N₂. Take one mole of feed before any arsine cracks. It holds ya mole of AsH₃, yh mole of H₂ and no As₄; the remaining 1 − ya − yh mole is GaCl, HCl and N₂. A fraction x of the arsine then decomposes by AsH₃ → ¼ As₄ + (3/2) H₂, and the gas is considered before any GaAs is deposited. After cracking, m3 is the amount of AsH₃, m4 that of As₄, mH that of H₂ and mt that of all gases, in moles. The theorems take as premises the expressions m3 = ya(1 − x), m4 = ya·x/4, mH = yh + 3·ya·x/2 and mt = 1 + 3·ya·x/4, with x, ya and yh positive, and check them against the atom balances and the total.
-/

open Real

namespace MoleBalancesForPartlyCrackedArsine

/-- After cracking, the arsenic in AsH₃ (one atom per molecule) and in As₄ (four atoms per molecule) adds up to the ya mole of arsenic atoms in the feed. -/
theorem arsenic_atoms_conserved_in_cracking (x ya m3 m4 : ℝ) (hx : 0 < x) (hya : 0 < ya) (em3 : m3 = ya * (1 - x))
    (em4 : m4 = ya * x / 4) :
    m3 + 4 * m4 = ya := by
  subst em4 em3
  ring

/-- After cracking, AsH₃ and H₂ together hold 3·ya + 2·yh mole of hydrogen atoms, the same amount as they hold in the feed. -/
theorem hydrogen_atoms_conserved_in_cracking (x ya yh m3 mH : ℝ) (hx : 0 < x) (hya : 0 < ya) (hyh : 0 < yh) (em3 : m3 = ya * (1 - x))
    (emH : mH = yh + 3 * ya * x / 2) :
    3 * m3 + 2 * mH = 3 * ya + 2 * yh := by
  subst emH em3
  ring

/-- The unchanged 1 − ya − yh mole of other gases and the amounts of AsH₃, As₄ and H₂ after cracking add up to the total mt = 1 + 3·ya·x/4. -/
theorem gas_amounts_sum_to_total_after_cracking (x ya yh m3 m4 mH mt : ℝ) (hx : 0 < x) (hya : 0 < ya) (hyh : 0 < yh)
    (em3 : m3 = ya * (1 - x)) (em4 : m4 = ya * x / 4) (emH : mH = yh + 3 * ya * x / 2)
    (emt : mt = 1 + 3 * ya * x / 4) :
    1 - ya - yh + m3 + m4 + mH = mt := by
  subst emt emH em4 em3
  ring

end MoleBalancesForPartlyCrackedArsine
